import Mathlib

/-!
# Flux exponents of the island density with surfactant-blocked edges

Atoms are deposited at flux F on a surfactant-covered terrace and form compact, immobile islands, treated in mean field, without desorption or coalescence. The symbol m is the critical size: clusters of up to m atoms are in equilibrium with the adatoms. The model assumes m ≥ 2; the identities hold for real m > 0.

The following flux exponents at fixed coverage θ come from rate equations and are taken as given. When an edge barrier limits attachment, the saturated island density N has exponent (2m+1)/(m+5). The threshold density N* for continued nucleation has exponent 2m/(m+3), and the relative nucleation rate g = d ln N/d ln θ has exponent 3(m−1)/(2(m+5)). These quantities are related by N = N*·g^(−2/(m+3)). For diffusion-limited capture, the island density has exponent m/(m+2).
-/

open Real

namespace FluxExponentsOfTheIslandDensity

/-- The threshold exponent 2m/(m+3) minus 3(m−1)/((m+3)(m+5)), which is 2/(m+3) times the flux exponent of the relative nucleation rate, equals the island-density exponent (2m+1)/(m+5) for blocked edges. -/
theorem threshold_exponent_minus_correction_eq_density_exponent (m : ℝ) (hm : 0 < m) :
    2 * m / (m + 3) - 3 * (m - 1) / ((m + 3) * (m + 5)) = (2 * m + 1) / (m + 5) := by
  field_simp
  ring

/-- The island-density exponent (2m+1)/(m+5) for blocked edges minus the diffusion-limited exponent m/(m+2) equals (m²+2)/((m+5)(m+2)). -/
theorem blocked_edge_minus_diffusion_limited_exponent_eq (m : ℝ) (hm : 0 < m) :
    (2 * m + 1) / (m + 5) - m / (m + 2) = (m ^ 2 + 2) / ((m + 5) * (m + 2)) := by
  field_simp
  ring

end FluxExponentsOfTheIslandDensity
